import Mathlib

/-!
# Kink of the quartic double well: barrier, action and rf-SQUID potential

A particle of mass m moves in the double well V(x) = m w² (x² − a²)² / (8a²). Its minima lie at x = ±a, and w is the angular frequency of small oscillations about them. In imaginary time τ, the path x(τ) has the velocity v = dx/dτ and the Lagrangian m v²/2 + V(x), whose integral over τ is the action. The kink is the stationary path from −a to a, with action 2 m w a²/3. The trial paths are x = a tanh(kap τ), with the rate kap.

The last theorem concerns an rf-SQUID with inductance L and critical current I_c, biased at half a flux quantum. Here p is the total flux minus half a flux quantum, divided by k = ħ/(2e), and ep = 1 − 1/β with β = L I_c/k > 1. Energies are in units of k I_c.
-/

open Real

namespace KinkOfTheQuarticDoubleWell

/-- The double-well potential at x = 0, the top of the barrier, has the value m w² a²/8. -/
theorem double_well_barrier_height (m w a : ℝ) (hm : 0 < m) (hw : 0 < w) (ha : 0 < a) :
    m * w ^ 2 / (8 * a ^ 2) * (0 ^ 2 - a ^ 2) ^ 2 = m * w ^ 2 * a ^ 2 / 8 := by
  field_simp
  ring

/-- Sixteen times the barrier height m w² a²/8, divided by 3w, equals the kink action 2 m w a²/3. -/
theorem kink_action_from_barrier_height (m w a : ℝ) (hm : 0 < m) (hw : 0 < w) (ha : 0 < a) :
    16 * (m * w ^ 2 * a ^ 2 / 8) / (3 * w) = 2 * m * w * a ^ 2 / 3 := by
  field_simp
  ring

/-- With g = m w (a² − x²)/(2a), the imaginary-time Lagrangian m v²/2 + V(x) equals (m/2)(v − g/m)² + v g. -/
theorem lagrangian_eq_square_add_velocity_term (m w a x v Vq Wp : ℝ) (hm : 0 < m) (hw : 0 < w) (ha : 0 < a)
    (eVq : Vq = m * w ^ 2 / (8 * a ^ 2) * (x ^ 2 - a ^ 2) ^ 2)
    (eWp : Wp = m * w / (2 * a) * (a ^ 2 - x ^ 2)) :
    m * v ^ 2 / 2 + Vq = m / 2 * (v - Wp / m) ^ 2 + v * Wp := by
  subst eWp eVq
  field_simp
  ring

/-- The action of the trial path, written as its kinetic part 2 m a² kap/3 plus its potential part m w² a²/(6 kap), equals the kink action plus 2 m a² (kap − w/2)²/(3 kap). -/
theorem trial_action_eq_kink_action_add_excess (m w a kap : ℝ) (hm : 0 < m) (hw : 0 < w) (ha : 0 < a) (hkap : 0 < kap) :
    2 * m * a ^ 2 * kap / 3 + m * w ^ 2 * a ^ 2 / (6 * kap) = 2 * m * w * a ^ 2 / 3 + 2 * m * a ^ 2 / (3 * kap) * (kap - w / 2) ^ 2 := by
  field_simp
  ring

/-- The quadratic and quartic terms of the expanded rf-SQUID potential, −ep p²/2 + p⁴/24, equal the double-well form (p² − 6 ep)²/24 minus the constant 3 ep²/2. -/
theorem squid_quartic_potential_complete_square (ep p : ℝ) (hep : 0 < ep) :
    (-ep) * p ^ 2 / 2 + p ^ 4 / 24 = (p ^ 2 - 6 * ep) ^ 2 / 24 - 3 * ep ^ 2 / 2 := by
  ring

end KinkOfTheQuarticDoubleWell
